import Mathlib

/-!
# Tuning travel and neighbouring orders in an electrostatic Fabry-Perot filter

A Fabry-Perot filter has two parallel mirrors that also serve as electrodes. One is fixed, the other moves on a linear spring of stiffness k, and a voltage V shortens the vacuum gap g from its rest value g₀. The transmission maximum of order n lies at the wavelength 2g/n.

The filter works in order q. Both y and t denote the travel of the mirror divided by g₀, so that g = g₀(1 − y) or g = g₀(1 − t); t is the travel at which two neighbouring orders are compared. With electrode area A, spring and electrostatic forces balance when ε₀AV²/(2kg₀³) = y(1 − y)². This dimensionless squared voltage equals 4/27 at pull-in, where y = 1/3.
-/

open Real

namespace TuningTravelAndNeighbouringOrdersIn

/-- The derivative of the dimensionless squared equilibrium voltage y(1 − y)² with respect to the travel fraction y is (1 − y)(1 − 3y). -/
theorem deriv_equilibrium_squared_voltage (y : ℝ) (hy : 0 < y) :
    deriv (fun y ↦ y * (1 - y) ^ 2) y = (1 - y) * (1 - 3 * y) := by
  have hder : HasDerivAt (fun y ↦ y * (1 - y) ^ 2) _ y :=
    (hasDerivAt_id' _).fun_mul (((hasDerivAt_id' _).const_sub 1).fun_pow 2)
  rw [hder.deriv]
  ring

/-- For q ≥ 2, order q − 1 reaches the rest wavelength of order q when the gap has shrunk to (q − 1)/q of its rest value. The travel fraction is then 1/q. -/
theorem travel_where_lower_order_reaches_rest_wavelength (q : ℝ) (hq : 0 < q) :
    1 - (q - 1) / q = 1 / q := by
  field_simp
  ring

/-- At travel fraction t, the maxima of orders q and q + 1 are separated in wavelength by (1 − t)/(q + 1), in units of the rest wavelength of order q. -/
theorem wavelength_spacing_to_next_order (q t : ℝ) (hq : 0 < q) (ht : 0 < t) :
    1 - t - q * (1 - t) / (q + 1) = (1 - t) / (q + 1) := by
  field_simp
  ring

/-- For equilibrium at the travel fraction 1/(q + 1), the squared voltage divided by the squared pull-in voltage is 27q²/(4(q + 1)³). -/
theorem squared_voltage_ratio_at_overlap_travel (q : ℝ) (hq : 0 < q) :
    1 / (q + 1) * (1 - 1 / (q + 1)) ^ 2 / (4 / 27) = 27 * q ^ 2 / (4 * (q + 1) ^ 3) := by
  field_simp
  ring

end TuningTravelAndNeighbouringOrdersIn
